import Mathlib

/-!
# Peroxide Supply and Removal Rate in Metal Film Polishing

A metal film, such as cobalt, is polished with a slurry containing hydrogen peroxide. The slurry on the wafer is modelled as one well-stirred layer of constant thickness hs. Fresh slurry with peroxide concentration Cs flows in, and an equal flow leaves with the concentration of the layer; us is this flow divided by the wafer area. Peroxide reacts at the metal at a rate per unit area of ks times its concentration in the layer, with ks constant. At time t this concentration is ct, and the layer starts with fresh slurry at t = 0.

Each peroxide molecule takes two electrons from the metal, whose atoms are oxidised to valence zs and leave at once. No metal leaves in any other way. Vs is the molar volume of the metal, and rs is the steady removal rate, as film thickness per unit time.
-/

open Real

namespace PeroxideSupplyAndRemovalRateIn

/-- The exponential formula for the peroxide concentration in the layer satisfies the peroxide balance at every time t > 0: hs times the time derivative of the concentration equals us · (Cs − ct) − ks · ct. -/
theorem concentration_satisfies_peroxide_balance (t us ks hs Cs ct : ℝ) (ht : 0 < t) (hus : 0 < us) (hks : 0 < ks) (hhs : 0 < hs)
    (hCs : 0 < Cs) (ect : ct = Cs * (us + ks * exp ((-(us + ks)) * t / hs)) / (us + ks)) :
    hs * deriv (fun t ↦ Cs * (us + ks * exp ((-(us + ks)) * t / hs)) / (us + ks)) t = us * (Cs - ct) - ks * ct := by
  subst ect
  have hder : HasDerivAt (fun t ↦ Cs * (us + ks * exp ((-(us + ks)) * t / hs)) / (us + ks)) _ t :=
    ((((((hasDerivAt_id' _).const_mul (-(us + ks))).div_const hs).exp.const_mul ks).const_add us).const_mul Cs).div_const (us + ks)
  rw [hder.deriv]
  field_simp
  ring

/-- The logarithmic slope of the steady removal rate against us, with the other parameters held fixed, equals ks / (us + ks). -/
theorem log_slope_of_steady_removal_rate_in_supply_velocity (us ks Cs Vs zs rs : ℝ) (hus : 0 < us) (hks : 0 < ks) (hCs : 0 < Cs) (hVs : 0 < Vs)
    (hzs : 0 < zs) (ers : rs = 2 * Vs * Cs * us * ks / (zs * (us + ks))) :
    us * deriv (fun us ↦ 2 * Vs * Cs * us * ks / (zs * (us + ks))) us / rs = ks / (us + ks) := by
  subst ers
  have hder : HasDerivAt (fun us ↦ 2 * Vs * Cs * us * ks / (zs * (us + ks))) _ us :=
    (((hasDerivAt_id' _).const_mul (2 * Vs * Cs)).mul_const ks).fun_div (((hasDerivAt_id' _).add_const ks).const_mul zs) (by positivity)
  rw [hder.deriv]
  field_simp
  ring

end PeroxideSupplyAndRemovalRateIn
